import Mathlib

/-!
# Transport identities for a copper sulfate concentration cell with transference

Two neutral CuSO₄ solutions between copper electrodes interdiffuse along x at uniform temperature T and pressure. R and F are the gas and Faraday constants.

Symbols: cs, cw are salt and water concentrations; gp, gm, gw the x-derivatives of the (electro)chemical potentials of Cu²⁺, SO₄²⁻, water; Np, Nm the copper and sulfate fluxes in the vessel frame; v0 the water velocity; wv another reference velocity; jq = i/(2F), with current density i.

For ideal uncoupled ions (molality proportional to cs), Dp, Dm are the copper and sulfate diffusion coefficients, dc = d(cs)/dx, and psi = (F/RT)·dφ/dx, with electric potential φ.

In the nonideal model with parameters uA, uB, ua, ub: y = molality/(1 mol/kg), s = √(4y), the mean activity coefficient obeys ln γ = −4·uA·s/(1 + uB·s), and the sulfate transference number is t₋ = ua + ub·s.

All variables except gw and psi are assumed positive.
-/

open Real

namespace TransportIdentitiesForACopperSulfate

/-- Given the Gibbs–Duhem relation, the dissipation summed over water, copper and sulfate equals a sum over the two ions alone, with their fluxes Np − cs·v0 and Nm − cs·v0 taken relative to the water. -/
theorem dissipation_in_fluxes_relative_to_water (gp gm v0 Np Nm cw cs gw : ℝ) (hgp : 0 < gp) (hgm : 0 < gm) (hv0 : 0 < v0) (hNp : 0 < Np)
    (hNm : 0 < Nm) (hcw : 0 < cw) (hcs : 0 < cs) (egw : gw = (-cs) * (gp + gm) / cw) :
    (-cw) * v0 * gw - Np * gp - Nm * gm = (-(Np - cs * v0)) * gp - (Nm - cs * v0) * gm := by
  subst egw
  field_simp
  ring

/-- The fraction of the current carried by sulfate relative to the velocity wv equals the fraction relative to the water plus cs·(wv − v0)/jq. -/
theorem sulfate_transference_number_change_of_reference_velocity (jq v0 wv Nm cs : ℝ) (hjq : 0 < jq) (hv0 : 0 < v0) (hwv : 0 < wv) (hNm : 0 < Nm)
    (hcs : 0 < cs) :
    (-(Nm - cs * wv)) / jq = (-(Nm - cs * v0)) / jq + cs * (wv - v0) / jq := by
  ring

/-- With diagonal transport coefficients proportional to Dp·cs and Dm·cs and zero cross coefficients, the expression for the sulfate transference number reduces to Dm/(Dp + Dm). -/
theorem ideal_sulfate_transference_number_from_diffusion_coefficients (cs Dp Dm : ℝ) (hcs : 0 < cs) (hDp : 0 < Dp) (hDm : 0 < Dm)
    (hne : Dp * cs - 2 * 0 + Dm * cs ≠ 0) :
    (Dm * cs - 0) / (Dp * cs - 2 * 0 + Dm * cs) = Dm / (Dp + Dm) := by
  grind

/-- In the ideal solution, if psi = (t₋ − t₊)·dc/(2·cs) with t₋ = Dm/(Dp + Dm) and t₊ = Dp/(Dp + Dm), the copper and sulfate fluxes from diffusion and migration together are equal. -/
theorem ideal_junction_field_equalizes_ion_fluxes (cs dc Dp Dm psi : ℝ) (hcs : 0 < cs) (hdc : 0 < dc) (hDp : 0 < Dp) (hDm : 0 < Dm)
    (epsi : psi = (Dm / (Dp + Dm) - Dp / (Dp + Dm)) * dc / (2 * cs)) :
    (-Dp) * (dc + 2 * cs * psi) = (-Dm) * (dc - 2 * cs * psi) := by
  subst epsi
  field_simp
  ring

/-- In the ideal solution, the junction potential gradient psi = (t₋ − t₊)·dc/(2·cs) and the Nernst term dc/(2·cs), both in units of RT/F, add up to t₋·dc/cs. Here t₋ = Dm/(Dp + Dm) and t₊ = Dp/(Dp + Dm). -/
theorem ideal_junction_plus_nernst_gradient (cs dc Dp Dm psi : ℝ) (hcs : 0 < cs) (hdc : 0 < dc) (hDp : 0 < Dp) (hDm : 0 < Dm)
    (epsi : psi = (Dm / (Dp + Dm) - Dp / (Dp + Dm)) * dc / (2 * cs)) :
    psi + dc / (2 * cs) = Dm / (Dp + Dm) * dc / cs := by
  subst epsi
  field_simp
  ring

/-- In the nonideal model, the thermodynamic factor Γ = 1 + y·d(ln γ)/dy equals 1 − 2·uA·s/(1 + uB·s)², where s = √(4y). -/
theorem thermodynamic_factor_of_activity_model (y uA uB : ℝ) (hy : 0 < y) (huA : 0 < uA) (huB : 0 < uB) :
    1 + y * deriv (fun y ↦ (-4) * uA * √(4 * y) / (1 + uB * √(4 * y))) y = 1 - 2 * uA * √(4 * y) / (1 + uB * √(4 * y)) ^ 2 := by
  have hder : HasDerivAt (fun y ↦ (-4) * uA * √(4 * y) / (1 + uB * √(4 * y))) _ y :=
    ((((hasDerivAt_id' _).const_mul 4).sqrt (by positivity)).const_mul ((-4) * uA)).fun_div (((((hasDerivAt_id' _).const_mul 4).sqrt (by positivity)).const_mul uB).const_add 1) (by positivity)
  rw [hder.deriv]
  grind

/-- The function H(s) differentiated here satisfies (s/2)·dH/ds = t₋·Γ, the product of the model's sulfate transference number ua + ub·s and its thermodynamic factor 1 − 2·uA·s/(1 + uB·s)². -/
theorem antiderivative_of_transference_number_times_thermodynamic_factor (s uA uB ua ub : ℝ) (hs : 0 < s) (huA : 0 < uA) (huB : 0 < uB) (hua : 0 < ua)
    (hub : 0 < ub) :
    s * deriv (fun s ↦ 2 * ua * log s + 2 * ub * s + 4 * uA / uB * (ua - ub / uB) / (1 + uB * s) - 4 * uA * ub / uB ^ 2 * log (1 + uB * s)) s / 2 = (ua + ub * s) * (1 - 2 * uA * s / (1 + uB * s) ^ 2) := by
  have hder : HasDerivAt (fun s ↦ 2 * ua * log s + 2 * ub * s + 4 * uA / uB * (ua - ub / uB) / (1 + uB * s) - 4 * uA * ub / uB ^ 2 * log (1 + uB * s)) _ s :=
    (((((hasDerivAt_id' _).log (by positivity)).const_mul (2 * ua)).fun_add ((hasDerivAt_id' _).const_mul (2 * ub))).fun_add ((hasDerivAt_const _ (4 * uA / uB * (ua - ub / uB))).fun_div (((hasDerivAt_id' _).const_mul uB).const_add 1) (by positivity))).fun_sub (((((hasDerivAt_id' _).const_mul uB).const_add 1).log (by positivity)).const_mul (4 * uA * ub / uB ^ 2))
  rw [hder.deriv]
  field_simp
  ring

end TransportIdentitiesForACopperSulfate
